import Mathlib

/-!
# White-noise disorder in one dimension: algebra and calculus steps

A particle in one dimension has the Hamiltonian −d²/dx² + V(x) at energy E, where V is Gaussian with mean zero and ⟨V(x)V(x′)⟩ = 2D δ(x − x′), D > 0. For a solution ψ, z = ψ′/ψ has a stationary density proportional to ∫₀^∞ exp{−[s(z − s/2)² + s³/12 + Es]/D} ds, with s the integration variable. Its normalisation involves f(y) = ∫₀^∞ tau^(−1/2) exp(y·tau − tau³/12) dtau, where tau = s/D^(1/3) and y = −E/D^(2/3).

A chain at its lower clean band edge obeys ψₙ₊₁ − 2ψₙ + ψₙ₋₁ = v ψₙ, where v is the energy of site n divided by the hopping t > 0, and r = ψₙ/ψₙ₋₁ − 1.

For a particle on a grid, ms is the mass, Ss the area under the correlator of the physical potential, asp the grid spacing and hb the reduced Planck constant.
-/

open Real

namespace WhiteNoiseDisorderInOneDimension

/-- For s > 0, the terms s(z − s/2)² + s³/12 in the square bracket of the stationary density equal sz²/4 + s(3z − 2s)²/12. -/
theorem density_integral_cubic_eq_z_sq_term_add_square_term (s z : ℝ) (hs : 0 < s) :
    s * (z - s / 2) ^ 2 + s ^ 3 / 12 = s * z ^ 2 / 4 + s * (3 * z - 2 * s) ^ 2 / 12 := by
  ring

/-- For tau > 0, the derivative of −4√tau · exp(y·tau − tau³/12) with respect to tau is (tau³ − 4y·tau − 2)/√tau · exp(y·tau − tau³/12). This is the integrand of f‴ − 4y f′ − 2f when f is differentiated under the integral. -/
theorem deriv_neg_four_sqrt_tau_mul_exp (tau y : ℝ) (htau : 0 < tau) :
    deriv (fun tau ↦ (-4) * √tau * exp (y * tau - tau ^ 3 / 12)) tau = (tau ^ 3 - 4 * y * tau - 2) / √tau * exp (y * tau - tau ^ 3 / 12) := by
  have hder : HasDerivAt (fun tau ↦ (-4) * √tau * exp (y * tau - tau ^ 3 / 12)) _ tau :=
    (((hasDerivAt_id' _).sqrt (by positivity)).const_mul (-4)).fun_mul (((hasDerivAt_id' _).const_mul y).fun_sub (((hasDerivAt_id' _).fun_pow 3).div_const 12)).exp
  rw [hder.deriv]
  field_simp
  rw [Real.sq_sqrt (by positivity)]
  ring

/-- For r ≠ −1, the expression 1 + v − 1/(1 + r) for the next value ψₙ₊₁/ψₙ − 1 at the band edge equals v + r/(1 + r). -/
theorem band_edge_ratio_recursion_two_forms (r v : ℝ) (hne : 1 + r ≠ 0) :
    1 + v - 1 / (1 + r) = v + r / (1 + r) := by
  field_simp
  ring

/-- With site-energy variance Ss/asp and hopping hb²/(2·ms·asp²), the variance divided by twice the squared hopping equals asp³ · 2·ms²·Ss/hb⁴. -/
theorem grid_disorder_ratio_eq_spacing_cubed_mul_continuum_strength (ms Ss asp hb : ℝ) (hms : 0 < ms) (hSs : 0 < Ss) (hasp : 0 < asp) (hhb : 0 < hb) :
    Ss / asp / (2 * (hb ^ 2 / (2 * ms * asp ^ 2)) ^ 2) = asp ^ 3 * 2 * ms ^ 2 * Ss / hb ^ 4 := by
  field_simp

end WhiteNoiseDisorderInOneDimension
